import Mathlib

/-!
# Adatom filling and nucleation of germanium on SiO₂

Germanium adatoms are supplied at a constant rate to a SiO₂ surface that is bare at time zero. Desorption is the only loss counted in the adatom balance. Clusters up to the critical size are in equilibrium with the adatoms, and a critical cluster of two atoms becomes a stable nucleus when a third joins. Stable nuclei are not lost.

Here t is the time since the supply began, Fl the number of adatoms supplied per unit area and time, and 1/tr the desorption probability of an adatom per unit time. The adatom density per unit area is nad. In scaled form, x = t/tr is the time and th = 1 − exp(−x) is the adatom density as a fraction of its steady value Fl·tr. The nucleus density is scaled by the steady nucleation rate times tr.
-/

open Real

namespace AdatomFillingAndNucleationOfGermanium

/-- The adatom density nad = Fl·tr·(1 − exp(−t/tr)) changes in time at the supply rate Fl minus the desorption rate nad/tr. -/
theorem adatom_density_satisfies_supply_desorption_balance (t tr Fl nad : ℝ) (ht : 0 < t) (htr : 0 < tr) (hFl : 0 < Fl)
    (enad : nad = Fl * tr * (1 - exp ((-t) / tr))) :
    deriv (fun t ↦ Fl * tr * (1 - exp ((-t) / tr))) t = Fl - nad / tr := by
  subst enad
  have hder : HasDerivAt (fun t ↦ Fl * tr * (1 - exp ((-t) / tr))) _ t :=
    (((hasDerivAt_id' _).fun_neg.div_const tr).exp.const_sub 1).const_mul (Fl * tr)
  rw [hder.deriv]
  field_simp
  ring

/-- For a critical cluster of two atoms, the scaled nucleus density x − th − th²/2 − th³/3 has the derivative th³ with respect to x. This is the nucleation rate as a fraction of its steady value. -/
theorem deriv_scaled_nucleus_density_eq_scaled_nucleation_rate (x th : ℝ) (hx : 0 < x) (eth : th = 1 - exp (-x)) :
    deriv (fun x ↦ x - (1 - exp (-x)) - (1 - exp (-x)) ^ 2 / 2 - (1 - exp (-x)) ^ 3 / 3) x = th ^ 3 := by
  subst eth
  have hder : HasDerivAt (fun x ↦ x - (1 - exp (-x)) - (1 - exp (-x)) ^ 2 / 2 - (1 - exp (-x)) ^ 3 / 3) _ x :=
    (((hasDerivAt_id' _).fun_sub ((hasDerivAt_id' _).fun_neg.exp.const_sub 1)).fun_sub ((((hasDerivAt_id' _).fun_neg.exp.const_sub 1).fun_pow 2).div_const 2)).fun_sub ((((hasDerivAt_id' _).fun_neg.exp.const_sub 1).fun_pow 3).div_const 3)
  rw [hder.deriv]
  ring

end AdatomFillingAndNucleationOfGermanium
